import Mathlib

/-!
# Square-root collapse of a printed line's width near pinch-off

A dark line prints where the intensity I(x) is below a resist threshold. At its minimum, Is = I, Cs = d²I/dx² > 0, G4 = d⁴I/dx⁴ and, in the Taylor polynomial, G3 = d³I/dx³; u and xr are offsets from the minimum. With p = G3/(3·Cs) and q = G4/(12·Cs), the edges lie approximately at offsets U(±z/2), where U(ξ) = ξ − pξ²/2 + (5p² − 4q)ξ³/8. Both z and wsym denote the full width √(8·sv/Cs) for a parabolic profile; the margin sv is threshold minus Is.

Widening the mask line by av (wafer scale) is modelled linearly: sv becomes sv + kap·av, with kap = −dIs/dav > 0, and Cs becomes Cs + G3·av, where G3 instead means dCs/dav. A correction loop adds gam·(wt − printed width) to the mask width, with gain gam and target width wt.
-/

open Real

namespace SquareRootCollapseOfAPrinted

/-- The fourth-order Taylor polynomial of the intensity about its minimum equals Is + (Cs·u²/2)(1 + pu + qu²) for u > 0, with p = G3/(3·Cs) and q = G4/(12·Cs). Here G3 is the third derivative of the intensity in x. -/
theorem quartic_intensity_as_corrected_parabola (u Cs Is G3 G4 : ℝ) (hu : 0 < u) (hCs : 0 < Cs) (hIs : 0 < Is) :
    Is + Cs * u ^ 2 / 2 + G3 * u ^ 3 / 6 + G4 * u ^ 4 / 24 = Is + Cs * u ^ 2 / 2 * (1 + G3 / (3 * Cs) * u + G4 / (12 * Cs) * u ^ 2) := by
  field_simp
  ring

/-- Half the derivative of 1/(1 + p·xr + q·xr²), the reciprocal of the factor that corrects the parabolic profile, is −p/2 at xr = 0. -/
theorem half_slope_of_reciprocal_profile_factor (p q : ℝ) (hne : 1 + p * 0 + q * 0 ^ 2 ≠ 0) :
    deriv (fun xr ↦ 1 / (1 + p * xr + q * xr ^ 2)) 0 / 2 = (-p) / 2 := by
  have hder : HasDerivAt (fun xr ↦ 1 / (1 + p * xr + q * xr ^ 2)) _ 0 :=
    (hasDerivAt_const _ 1).fun_div ((((hasDerivAt_id' _).const_mul p).const_add 1).fun_add (((hasDerivAt_id' _).fun_pow 2).const_mul q)) (by positivity)
  rw [hder.deriv]
  ring

/-- In the cubic approximation U, the separation of the two edges is U(z/2) − U(−z/2) = z(1 + betas·z²), where betas = (5p² − 4q)/32. -/
theorem edge_separation_in_cubic_approximation (z p q betas : ℝ) (hz : 0 < z) (ebetas : betas = (5 * p ^ 2 - 4 * q) / 32) :
    z / 2 - p / 2 * (z / 2) ^ 2 + (5 * p ^ 2 - 4 * q) / 8 * (z / 2) ^ 3 - ((-z) / 2 - p / 2 * ((-z) / 2) ^ 2 + (5 * p ^ 2 - 4 * q) / 8 * ((-z) / 2) ^ 3) = z * (1 + betas * z ^ 2) := by
  subst ebetas
  ring

/-- In the cubic approximation U, the midpoint of the edges U(z/2) and U(−z/2) is offset from the intensity minimum by −p·z²/8. -/
theorem line_centre_shift_in_cubic_approximation (z p q : ℝ) (hz : 0 < z) :
    (z / 2 - p / 2 * (z / 2) ^ 2 + (5 * p ^ 2 - 4 * q) / 8 * (z / 2) ^ 3 + ((-z) / 2 - p / 2 * ((-z) / 2) ^ 2 + (5 * p ^ 2 - 4 * q) / 8 * ((-z) / 2) ^ 3)) / 2 = (-p) * z ^ 2 / 8 := by
  ring

/-- For a positive margin, the derivative of the parabolic width wsym = √(8·sv/Cs) with respect to the margin sv is 4/(Cs·wsym). -/
theorem parabolic_width_sensitivity_to_margin (sv Cs wsym : ℝ) (hsv : 0 < sv) (hCs : 0 < Cs) (ewsym : wsym = √(8 * sv / Cs)) :
    deriv (fun sv ↦ √(8 * sv / Cs)) sv = 4 / (Cs * wsym) := by
  subst ewsym
  have hder : HasDerivAt (fun sv ↦ √(8 * sv / Cs)) _ sv :=
    (((hasDerivAt_id' _).const_mul 8).div_const Cs).sqrt (by positivity)
  rw [hder.deriv]
  ring

/-- If the margin and the curvature change linearly with mask width, at rates kap and G3, the derivative of the parabolic width with respect to mask width at av = 0 is 4·kap/(Cs·wsym) − wsym·G3/(2·Cs). -/
theorem mask_error_factor_of_parabolic_width (sv Cs kap G3 wsym : ℝ) (hsv : 0 < sv) (hCs : 0 < Cs) (hkap : 0 < kap)
    (hne : Cs + G3 * 0 ≠ 0) (ewsym : wsym = √(8 * sv / Cs)) :
    deriv (fun av ↦ √(8 * (sv + kap * av) / (Cs + G3 * av))) 0 = 4 * kap / (Cs * wsym) - wsym * G3 / (2 * Cs) := by
  subst ewsym
  have hder : HasDerivAt (fun av ↦ √(8 * (sv + kap * av) / (Cs + G3 * av))) _ 0 :=
    (((((hasDerivAt_id' _).const_mul kap).const_add sv).const_mul 8).fun_div (((hasDerivAt_id' _).const_mul G3).const_add Cs) (by positivity)).sqrt (by positivity)
  rw [hder.deriv]
  grind

/-- For the parabolic width at fixed curvature Cs, the correction update av ↦ av + gam·(wt − √(8(sv + kap·av)/Cs)) has derivative 1 − 4·gam·kap/(Cs·wsym) at av = 0. -/
theorem slope_of_mask_correction_update (sv Cs kap gam wt wsym : ℝ) (hsv : 0 < sv) (hCs : 0 < Cs) (hkap : 0 < kap)
    (hgam : 0 < gam) (hwt : 0 < wt) (ewsym : wsym = √(8 * sv / Cs)) :
    deriv (fun av ↦ av + gam * (wt - √(8 * (sv + kap * av) / Cs))) 0 = 1 - gam * 4 * kap / (Cs * wsym) := by
  subst ewsym
  have hder : HasDerivAt (fun av ↦ av + gam * (wt - √(8 * (sv + kap * av) / Cs))) _ 0 :=
    (hasDerivAt_id' _).fun_add ((((((((hasDerivAt_id' _).const_mul kap).const_add sv).const_mul 8).div_const Cs).sqrt (by positivity)).const_sub wt).const_mul gam)
  rw [hder.deriv]
  ring

end SquareRootCollapseOfAPrinted
